import Mathlib

/-!
# Ground-state dipole moment of an electron in two coupled quantum wells

One electron of charge −q occupies two coupled quantum wells, modelled by one localised state per well. The wells lie a distance L apart on the x axis. Without a field, the state in the well at x = +L/2 is higher in energy by dl than the one at x = −L/2, and the tunnel coupling is tc. A uniform electric field Fs along +x adds the energy q·Fs·x. The ground-state energy is then −√((dl + q·Fs·L)² + 4·tc²)/2.

The x component of the ground-state dipole moment, with the origin midway between the wells, is px = (q·L/2)·(dl + q·Fs·L)/√((dl + q·Fs·L)² + 4·tc²). Om = √(dl² + 4·tc²) is the energy gap between the two eigenstates at zero field. The quantities dl, tc, L and q are positive, and so is Fs where the energy is differentiated.
-/

open Real

namespace GroundStateDipoleMomentOfAn

/-- The negative derivative of the ground-state energy with respect to the field equals the closed expression px for the dipole moment. -/
theorem neg_deriv_energy_eq_dipole_moment (dl tc L q Fs px : ℝ) (hdl : 0 < dl) (htc : 0 < tc) (hL : 0 < L) (hq : 0 < q)
    (hFs : 0 < Fs)
    (epx : px = q * L / 2 * (dl + q * Fs * L) / √((dl + q * Fs * L) ^ 2 + 4 * tc ^ 2)) :
    -deriv (fun Fs ↦ (-√((dl + q * Fs * L) ^ 2 + 4 * tc ^ 2)) / 2) Fs = px := by
  subst epx
  have hder : HasDerivAt (fun Fs ↦ (-√((dl + q * Fs * L) ^ 2 + 4 * tc ^ 2)) / 2) _ Fs :=
    (((((((hasDerivAt_id' _).const_mul q).mul_const L).const_add dl).fun_pow 2).add_const (4 * tc ^ 2)).sqrt (by positivity)).fun_neg.div_const 2
  rw [hder.deriv]
  ring

/-- The derivative of the ground-state dipole moment with respect to the field, taken at zero field, is (q·L)²·(2·tc/Om)²/(2·Om). -/
theorem deriv_dipole_moment_at_zero_field (dl tc L q Om : ℝ) (hdl : 0 < dl) (htc : 0 < tc) (hL : 0 < L) (hq : 0 < q)
    (hne : √((dl + q * 0 * L) ^ 2 + 4 * tc ^ 2) ≠ 0) (eOm : Om = √(dl ^ 2 + 4 * tc ^ 2)) :
    deriv (fun Fs ↦ q * L / 2 * (dl + q * Fs * L) / √((dl + q * Fs * L) ^ 2 + 4 * tc ^ 2)) 0 = (q * L) ^ 2 * (2 * tc / Om) ^ 2 / (2 * Om) := by
  subst eOm
  have hder : HasDerivAt (fun Fs ↦ q * L / 2 * (dl + q * Fs * L) / √((dl + q * Fs * L) ^ 2 + 4 * tc ^ 2)) _ 0 :=
    (((((hasDerivAt_id' _).const_mul q).mul_const L).const_add dl).const_mul (q * L / 2)).fun_div (((((((hasDerivAt_id' _).const_mul q).mul_const L).const_add dl).fun_pow 2).add_const (4 * tc ^ 2)).sqrt (by positivity)) (by positivity)
  rw [hder.deriv]
  field_simp
  rw [Real.sq_sqrt (by positivity)]
  ring

end GroundStateDipoleMomentOfAn
